import Mathlib

/-!
# Growth speed of a metal tip in an ion conductor

A metal tip, a spherical cap of radius x, grows in an ion conductor by steady radial diffusion of dilute ions in a uniform electric potential. The interface is in local equilibrium. Ds is the diffusion coefficient of the ions, cs their number density far from the tip and b their number density at its surface; q is the distance from the centre of curvature.

The driving energy per atom, a, is the ion charge times the magnitude of the overpotential. g is the interfacial energy per area, w the volume per metal atom and th the thermal energy k_B·T. For a ≪ th the growth speed is v = Ds·cs·w·(a − 2·g·w/x)/(th·x). It vanishes at the critical radius 2·g·w/a, and y is this critical radius divided by the tip radius.
-/

open Real

namespace GrowthSpeedOfAMetalTip

/-- For the density profile cs − (cs − b)·x/q, the diffusion coefficient times the density gradient at the tip surface q = x equals Ds·(cs − b)/x. This is the inward flux density of the ions there. -/
theorem inward_flux_density_at_tip_surface (x b Ds cs : ℝ) (hx : 0 < x) (hb : 0 < b) (hDs : 0 < Ds) (hcs : 0 < cs) :
    Ds * deriv (fun q ↦ cs - (cs - b) * x / q) x = Ds * (cs - b) / x := by
  have hder : HasDerivAt (fun q ↦ cs - (cs - b) * x / q) _ x :=
    ((hasDerivAt_const _ ((cs - b) * x)).fun_div (hasDerivAt_id' _) (by positivity)).const_sub cs
  rw [hder.deriv]
  field_simp
  ring

/-- The derivative of (a − 2·g·w/x)/x, the radius-dependent factor of the growth speed, with respect to the tip radius x is zero at x = 4·g·w/a, twice the critical radius. -/
theorem growth_speed_stationary_at_twice_critical_radius (a g w : ℝ) (ha : 0 < a) (hg : 0 < g) (hw : 0 < w) :
    deriv (fun x ↦ (a - 2 * g * w / x) / x) (4 * g * w / a) = 0 := by
  have hder : HasDerivAt (fun x ↦ (a - 2 * g * w / x) / x) _ (4 * g * w / a) :=
    (((hasDerivAt_const _ (2 * g * w)).fun_div (hasDerivAt_id' _) (by positivity)).const_sub a).fun_div (hasDerivAt_id' _) (by positivity)
  rw [hder.deriv]
  field_simp
  ring

/-- At the tip radius 4·g·w/a, the growth speed equals Ds·cs·a²/(8·g·th). -/
theorem growth_speed_at_twice_critical_radius (a g w Ds cs th : ℝ) (ha : 0 < a) (hg : 0 < g) (hw : 0 < w) (hDs : 0 < Ds) (hcs : 0 < cs)
    (hth : 0 < th) :
    Ds * cs * w * (a - 2 * g * w / (4 * g * w / a)) / (th * (4 * g * w / a)) = Ds * cs * a ^ 2 / (8 * g * th) := by
  field_simp
  ring

/-- At the tip radius 2·g·w/(a·y), the growth speed equals Ds·cs·a²/(2·g·th) times 1/4 − (y − 1/2)². -/
theorem growth_speed_as_completed_square (a g w y Ds cs th : ℝ) (ha : 0 < a) (hg : 0 < g) (hw : 0 < w) (hy : 0 < y) (hDs : 0 < Ds)
    (hcs : 0 < cs) (hth : 0 < th) :
    Ds * cs * w * (a - 2 * g * w / (2 * g * w / (a * y))) / (th * (2 * g * w / (a * y))) = Ds * cs * a ^ 2 / (2 * g * th) * (1 / 4 - (y - 1 / 2) ^ 2) := by
  field_simp
  ring

end GrowthSpeedOfAMetalTip
